import Mathlib

/-!
# Gas film under a closing silicon wafer: bending modulus and thickness sensitivity of the inferred viscosity

A (001) silicon wafer closes onto a flat, rigid wafer. Its straight bonding front advances steadily along ⟨100⟩, expelling a thin, incompressible, viscous gas film without slip. The wafer bends as a thin plate loaded only by the gas pressure.

In the first theorem, c and f are the elastic constants C₁₁ and C₁₂, and s is the strain along the direction of advance. With no strain along the front and no normal stress through the thickness, the thickness strain is −f·s/c.

The gap grows as the 5/3 power of the distance from the tip, and the viscosity inferred from it is proportional to s⁵w³/v. Here, in the second theorem, s is the slope of (gap/1 µm)^(3/5) against position, w is the wafer thickness and v is the front speed; log is the natural logarithm. All variables are taken as positive.
-/

open Real

namespace GasFilmUnderAClosingSilicon

/-- With the thickness strain −f·s/c inserted, the stress along the direction of advance equals the strain s times the effective modulus c − f²/c, that is, C₁₁ − C₁₂²/C₁₁. -/
theorem bending_stress_with_thickness_strain_eliminated (s c f : ℝ) (hs : 0 < s) (hc : 0 < c) (hf : 0 < f) :
    c * s + f * ((-f) * s / c) = (c - f ^ 2 / c) * s := by
  ring

/-- At fixed slope s and front speed v, the derivative of log(s⁵w³/v) with respect to the wafer thickness w, multiplied by w, equals 3. To first order, a relative change in thickness thus gives three times that relative change in the inferred viscosity. -/
theorem viscosity_log_sensitivity_to_thickness_eq_three (v w s : ℝ) (hv : 0 < v) (hw : 0 < w) (hs : 0 < s) :
    deriv (fun w ↦ log (s ^ 5 * w ^ 3 / v)) w * w = 3 := by
  have hder : HasDerivAt (fun w ↦ log (s ^ 5 * w ^ 3 / v)) _ w :=
    ((((hasDerivAt_id' _).fun_pow 3).const_mul (s ^ 5)).div_const v).log (by positivity)
  rw [hder.deriv]
  field_simp
  ring

end GasFilmUnderAClosingSilicon
